import Mathlib

/-!
# Delay and taper of an inverter chain

A chain of inverters drives a lumped capacitive load, with no wire resistance and no side branches. The product τ of drive resistance and input capacitance is the same for every inverter size. Each stage has an input capacitance larger than that of the stage before by the same factor, the taper. The load is F > 1 times the input capacitance of the first stage, and the number of stages is treated as continuous.

p is the output parasitic capacitance of a stage divided by its input capacitance, and s is the natural logarithm of the taper. The chain delay divided by τ ln F is then (exp s + p)/s. x is the taper itself; the taper of least delay satisfies x(log x − 1) = p, where log is the natural logarithm.
-/

open Real

namespace DelayAndTaperOfAnInverter

/-- For positive p and s, the derivative of the scaled delay (exp s + p)/s with respect to the logarithmic taper s is (exp s · (s − 1) − p)/s². -/
theorem deriv_scaled_delay_wrt_log_taper (p s : ℝ) (hp : 0 < p) (hs : 0 < s) :
    deriv (fun s ↦ (exp s + p) / s) s = (exp s * (s - 1) - p) / s ^ 2 := by
  have hder : HasDerivAt (fun s ↦ (exp s + p) / s) _ s :=
    ((hasDerivAt_id' _).exp.add_const p).fun_div (hasDerivAt_id' _) (by positivity)
  rw [hder.deriv]
  ring

/-- The left side of the optimum condition, x(log x − 1), has the derivative log x with respect to the taper x, for every positive x. -/
theorem deriv_optimum_condition_wrt_taper (x : ℝ) (hx : 0 < x) :
    deriv (fun x ↦ x * (log x - 1)) x = log x := by
  have hder : HasDerivAt (fun x ↦ x * (log x - 1)) _ x :=
    (hasDerivAt_id' _).fun_mul (((hasDerivAt_id' _).log (by positivity)).sub_const 1)
  rw [hder.deriv]
  field_simp
  ring

end DelayAndTaperOfAnInverter
